import Mathlib

/-!
# Padé lower bounds on the polarizability of a model N₂ molecule: algebra for two and three oscillators

Padé approximants bound the polarizability α at imaginary frequency iω, and hence the dispersion coefficient C₆, from below. For a model of N₂ with excitation energies E ≥ E₀ (atomic units), put x = E₀²/E², u = ω/E₀ and y = u². Then α/α(0) is the average of 1/(1+yx) over the assumed distribution (8/π)√(x(1−x)) on [0,1]. Its monic orthogonal polynomials pₙ include p₂ = (x−1/4)(x−3/4) and p₃ = (x−1/2)(x²−x+1/8).

Qa, Qb, Qc are the Padé denominators Qₙ for n = 1, 2, 3 effective oscillators. A2 = Qa/Qb is the two-oscillator approximant to α/α(0). With the residual r = (−y)ⁿpₙ/Qₙ, the n-oscillator bound on α/α(0) is the average of (1−r²)/(1+yx). The signed coefficients h20,…,h23 (n = 2) and h30,…,h35 (n = 3) multiply the distribution's moments in this bound; the last digit gives the moment's order. The denominators and coefficients enter as explicit functions of y.
-/

open Real

namespace PadLowerBoundsOnThePolarizability

/-- The polarizability, in units of α(0), of two effective oscillators with nodes x = 1/4 and x = 3/4 and weights 1/2 each equals the Padé approximant A2 = Qa/Qb. -/
theorem two_oscillator_sum_eq_pade_approximant (u y Qa Qb A2 : ℝ) (hu : 0 < u) (ey : y = u ^ 2) (eQa : Qa = 1 + y / 2)
    (eQb : Qb = 1 + y + 3 * y ^ 2 / 16) (eA2 : A2 = Qa / Qb) :
    1 / 2 / (1 + y / 4) + 1 / 2 / (1 + 3 * y / 4) = A2 := by
  subst eA2 eQb eQa ey
  field_simp
  ring

/-- The square of the two-oscillator denominator Qb is the quartic in y with coefficients 1, 2, 11/8, 3/8, 9/256, in ascending order. -/
theorem two_oscillator_denominator_squared (u y Qb : ℝ) (hu : 0 < u) (ey : y = u ^ 2) (eQb : Qb = 1 + y + 3 * y ^ 2 / 16) :
    Qb ^ 2 = 1 + 2 * y + 11 * y ^ 2 / 8 + 3 * y ^ 3 / 8 + 9 * y ^ 4 / 256 := by
  subst eQb ey
  ring

/-- The square of the three-oscillator denominator Qc is the polynomial of degree six in y with coefficients 1, 3, 7/2, 2, 37/64, 5/64, 1/256, in ascending order. -/
theorem three_oscillator_denominator_squared (u y Qc : ℝ) (hu : 0 < u) (ey : y = u ^ 2)
    (eQc : Qc = 1 + 3 * y / 2 + 5 * y ^ 2 / 8 + y ^ 3 / 16) :
    Qc ^ 2 = 1 + 3 * y + 7 * y ^ 2 / 2 + 2 * y ^ 3 + 37 * y ^ 4 / 64 + 5 * y ^ 5 / 64 + y ^ 6 / 256 := by
  subst eQc ey
  ring

/-- For the two-oscillator residual r = y²p₂/Qb, the function (1−r²)/(1+yx) is the cubic in x with coefficients h20,…,h23. The coefficient of xᵏ is (−y)ᵏ/Qb² times the expansion of Qb² truncated after degree 3−k in y. -/
theorem two_oscillator_bound_integrand_is_cubic (u x y Qb h20 h21 h22 h23 : ℝ) (hu : 0 < u) (hx : 0 < x) (ey : y = u ^ 2)
    (eQb : Qb = 1 + y + 3 * y ^ 2 / 16)
    (eh20 : h20 = (1 + 2 * y + 11 * y ^ 2 / 8 + 3 * y ^ 3 / 8) / Qb ^ 2)
    (eh21 : h21 = (-y) * (1 + 2 * y + 11 * y ^ 2 / 8) / Qb ^ 2)
    (eh22 : h22 = y ^ 2 * (1 + 2 * y) / Qb ^ 2) (eh23 : h23 = (-y ^ 3) / Qb ^ 2) :
    (1 - (y ^ 2 * (x - 1 / 4) * (x - 3 / 4) / Qb) ^ 2) / (1 + y * x) = h20 + h21 * x + h22 * x ^ 2 + h23 * x ^ 3 := by
  subst eh23 eh22 eh21 eh20 eQb ey
  field_simp
  ring

/-- For the three-oscillator residual r = −y³p₃/Qc, the function (1−r²)/(1+yx) is the quintic in x with coefficients h30,…,h35. The coefficient of xᵏ is (−y)ᵏ/Qc² times the expansion of Qc² truncated after degree 5−k in y. -/
theorem three_oscillator_bound_integrand_is_quintic (u x y Qc h30 h31 h32 h33 h34 h35 : ℝ) (hu : 0 < u) (hx : 0 < x) (ey : y = u ^ 2)
    (eQc : Qc = 1 + 3 * y / 2 + 5 * y ^ 2 / 8 + y ^ 3 / 16)
    (eh30 : h30 = (1 + 3 * y + 7 * y ^ 2 / 2 + 2 * y ^ 3 + 37 * y ^ 4 / 64 + 5 * y ^ 5 / 64) / Qc ^ 2)
    (eh31 : h31 = (-y) * (1 + 3 * y + 7 * y ^ 2 / 2 + 2 * y ^ 3 + 37 * y ^ 4 / 64) / Qc ^ 2)
    (eh32 : h32 = y ^ 2 * (1 + 3 * y + 7 * y ^ 2 / 2 + 2 * y ^ 3) / Qc ^ 2)
    (eh33 : h33 = (-y ^ 3) * (1 + 3 * y + 7 * y ^ 2 / 2) / Qc ^ 2)
    (eh34 : h34 = y ^ 4 * (1 + 3 * y) / Qc ^ 2) (eh35 : h35 = (-y ^ 5) / Qc ^ 2) :
    (1 - (y ^ 3 * (x - 1 / 2) * (x ^ 2 - x + 1 / 8) / Qc) ^ 2) / (1 + y * x) = h30 + h31 * x + h32 * x ^ 2 + h33 * x ^ 3 + h34 * x ^ 4 + h35 * x ^ 5 := by
  subst eh35 eh34 eh33 eh32 eh31 eh30 eQc ey
  field_simp
  ring

end PadLowerBoundsOnThePolarizability
